import Mathlib

/-!
# Film and gravity bows of a coated wafer from two readings

A wafer with a thin stressed film rests on a frictionless ring at its rim and is read face up and face down. It is modelled as an isotropic elastic plate with a parabolic shape. The bow is the height of the rim minus that of the centre, along the outward normal of the film side. The bows p (face up) and q (face down) are both positive. Their mean is ms, and ds = (p − q)/2.

Stretching of the plate adds a cubic term with the coefficient bs = (1 − ν)/(4h²) > 0, where ν is the Poisson ratio and h the wafer thickness. Fp = p + bs·p³ and Fq = q + bs·q³ are the linear bows, which the same loads would give without stretching. Half their sum is the film's part, and half their difference, Gs, is the part of gravity face up.
-/

open Real

namespace FilmAndGravityBowsOfA

/-- The linear bow due to the film, (Fp + Fq)/2, equals ms + bs·(ms³ + 3·ms·ds²), where ms is the mean of the two measured bows and ds half their difference. -/
theorem linear_film_bow_from_mean_and_half_difference (bs p q Fp Fq ds ms : ℝ) (hbs : 0 < bs) (hp : 0 < p) (hq : 0 < q)
    (eFp : Fp = p + bs * p ^ 3) (eFq : Fq = q + bs * q ^ 3) (eds : ds = (p - q) / 2)
    (ems : ms = (p + q) / 2) :
    (Fp + Fq) / 2 = ms + bs * (ms ^ 3 + 3 * ms * ds ^ 2) := by
  subst ems eds eFq eFp
  ring

/-- The linear bow due to gravity, Gs, equals ds + bs·(ds³ + 3·ms²·ds), where ms is the mean of the two measured bows and ds half their difference. -/
theorem linear_gravity_bow_from_mean_and_half_difference (bs p q Fp Fq Gs ds ms : ℝ) (hbs : 0 < bs) (hp : 0 < p) (hq : 0 < q)
    (eFp : Fp = p + bs * p ^ 3) (eFq : Fq = q + bs * q ^ 3) (eGs : Gs = (Fp - Fq) / 2)
    (eds : ds = (p - q) / 2) (ems : ms = (p + q) / 2) :
    Gs = ds + bs * (ds ^ 3 + 3 * ms ^ 2 * ds) := by
  subst ems eds eGs eFq eFp
  ring

end FilmAndGravityBowsOfA
